import Mathlib

/-!
# Input admittance and pi-model capacitance of an open RC ladder

A line with total resistance R and total capacitance C to ground, open at its far end, is modelled as a ladder of equal sections. Each section has its resistance in the middle and half of its capacitance at either end.

For two sections, s is the Laplace variable, taken real and positive, and X = sRC. Yfar is the admittance of the end capacitor, Ymid the admittance at the middle node towards the open end, including the capacitor there, and Yin the input admittance.

For z sections (z a positive real number in the theorem), w2 and w3 are the coefficients of s² and s³ in the input admittance, divided by RC² and R²C³. Their formulas are premises. A pi circuit with the same coefficients of s, s² and s³ has a capacitor behind its resistor; far is the closed form for that capacitance divided by C.
-/

open Real

namespace InputAdmittanceAndPiModelCapacitance

/-- Combining the elements of the two-section ladder from the open end to the input gives the input admittance X(X + 8)(X + 16)/[4R(X² + 16X + 32)], with X = sRC. -/
theorem two_section_ladder_input_admittance (s R C X Yfar Ymid Yin : ℝ) (hs : 0 < s) (hR : 0 < R) (hC : 0 < C) (eX : X = s * R * C)
    (eYfar : Yfar = s * C / 4) (eYmid : Ymid = s * C / 2 + Yfar / (1 + R * Yfar / 2))
    (eYin : Yin = s * C / 4 + Ymid / (1 + R * Ymid / 2)) :
    Yin = X * (X + 8) * (X + 16) / (4 * R * (X ^ 2 + 16 * X + 32)) := by
  subst eYin eYmid eYfar eX
  field_simp
  ring

/-- For the ladder of z sections with w3 ≠ 0, the ratio w2²/w3 equals (5/6)(4z² − 1)/(4z² + 1), the far capacitance of the matching pi circuit as a fraction of the total capacitance. -/
theorem pi_far_capacitance_from_ladder_moments (z far w2 w3 : ℝ) (hz : 0 < z) (hne : w3 ≠ 0)
    (efar : far = 5 / 6 * (4 * z ^ 2 - 1) / (4 * z ^ 2 + 1))
    (ew2 : w2 = (-(4 * z ^ 2 - 1)) / (12 * z ^ 2))
    (ew3 : w3 = (16 * z ^ 4 - 1) / (120 * z ^ 4)) :
    w2 ^ 2 / w3 = far := by
  subst ew3 ew2 efar
  grind

end InputAdmittanceAndPiModelCapacitance
